import Mathlib

/-!
# Hard-disk equations of state: scaled particle theory and a Henderson-type correction

Spheres settled on a wall are modelled as an equilibrium fluid of classical hard disks with diameter σ, number per area ρ and two-dimensional pressure P. The area fraction is eta = η = πρσ²/4, physically below 1, and Z = P/(ρkT). Energies are in units of kT. Scaled particle theory approximates the work of inserting a disk of radius λσ/2 by w(λ) = −ln(1−η) + 2ηλ/(1−η) + ηZλ². Here wone is w(1), which equals the excess chemical potential m, and ySPT is this theory's reduced pressure ηZ. The Gibbs–Duhem relation gives the reduced inverse compressibility K = d(ηZ)/dη = 1 + η·dm/dη. A further premise is the modified compressibility factor Zc = (1+cη²)/(1−η)², where cc is c; c = 1/8 gives Henderson's equation. For this form, aex is the excess Helmholtz free energy per particle and mex the excess chemical potential.
-/

open Real

namespace HardDiskEquationsOfStateScaled

/-- The η-derivative of the scaled-particle reduced pressure η/(1−η)² equals 1 + η/(1−η) + 2η/(1−η)² + ηK with K = (1+η)/(1−η)³. This is the Gibbs–Duhem condition for m = w(1). -/
theorem spt_pressure_satisfies_gibbs_duhem (eta : ℝ) (heta : 0 < eta) (hne : (1 - eta) ^ 2 ≠ 0) (hne1 : 1 - eta ≠ 0)
    (hne2 : (1 - eta) ^ 3 ≠ 0) :
    deriv (fun eta ↦ eta / (1 - eta) ^ 2) eta = 1 + eta / (1 - eta) + 2 * eta / (1 - eta) ^ 2 + eta * (1 + eta) / (1 - eta) ^ 3 := by
  have hder : HasDerivAt (fun eta ↦ eta / (1 - eta) ^ 2) _ eta :=
    (hasDerivAt_id' _).fun_div (((hasDerivAt_id' _).const_sub 1).fun_pow 2) hne
  rw [hder.deriv]
  field_simp
  ring

/-- The η-derivative of the scaled-particle reduced pressure η/(1−η)², which is the reduced inverse compressibility K, equals (1+η)/(1−η)³. -/
theorem spt_inverse_compressibility (eta : ℝ) (heta : 0 < eta) (hne : (1 - eta) ^ 2 ≠ 0) (hne1 : (1 - eta) ^ 3 ≠ 0) :
    deriv (fun eta ↦ eta / (1 - eta) ^ 2) eta = (1 + eta) / (1 - eta) ^ 3 := by
  have hder : HasDerivAt (fun eta ↦ eta / (1 - eta) ^ 2) _ eta :=
    (hasDerivAt_id' _).fun_div (((hasDerivAt_id' _).const_sub 1).fun_pow 2) hne
  rw [hder.deriv]
  grind

/-- For the scaled-particle excess free energy η/(1−η) − ln(1−η), η times its η-derivative equals Z − 1 with Z = 1/(1−η)². -/
theorem spt_free_energy_gives_compressibility_factor (eta : ℝ) (heta : 0 < eta) (hne : 1 - eta ≠ 0) (hne1 : (1 - eta) ^ 2 ≠ 0) :
    eta * deriv (fun eta ↦ eta / (1 - eta) - log (1 - eta)) eta = 1 / (1 - eta) ^ 2 - 1 := by
  have hder : HasDerivAt (fun eta ↦ eta / (1 - eta) - log (1 - eta)) _ eta :=
    ((hasDerivAt_id' _).fun_div ((hasDerivAt_id' _).const_sub 1) hne).fun_sub (((hasDerivAt_id' _).const_sub 1).log hne)
  rw [hder.deriv]
  field_simp
  ring

/-- For every c > 0, the compressibility factor (1+cη²)/(1−η)² has slope 2 at η = 0. Its second virial coefficient in powers of η is thus 2. -/
theorem modified_compressibility_factor_slope_at_zero_eq_two (cc : ℝ) (hcc : 0 < cc) (hne : (1 - 0) ^ 2 ≠ 0) :
    deriv (fun eta ↦ (1 + cc * eta ^ 2) / (1 - eta) ^ 2) 0 = 2 := by
  have hder : HasDerivAt (fun eta ↦ (1 + cc * eta ^ 2) / (1 - eta) ^ 2) _ 0 :=
    ((((hasDerivAt_id' _).fun_pow 2).const_mul cc).const_add 1).fun_div (((hasDerivAt_id' _).const_sub 1).fun_pow 2) (by positivity)
  rw [hder.deriv]
  ring

/-- For c > 0, η times the η-derivative of the excess free energy (1+c)η/(1−η) − (1−c)ln(1−η) equals Zc − 1. -/
theorem modified_free_energy_gives_compressibility_factor (eta cc Zc : ℝ) (heta : 0 < eta) (hcc : 0 < cc) (hne : (1 - eta) ^ 2 ≠ 0)
    (hne1 : 1 - eta ≠ 0) (eZc : Zc = (1 + cc * eta ^ 2) / (1 - eta) ^ 2) :
    eta * deriv (fun eta ↦ (1 + cc) * eta / (1 - eta) - (1 - cc) * log (1 - eta)) eta = Zc - 1 := by
  subst eZc
  have hder : HasDerivAt (fun eta ↦ (1 + cc) * eta / (1 - eta) - (1 - cc) * log (1 - eta)) _ eta :=
    (((hasDerivAt_id' _).const_mul (1 + cc)).fun_div ((hasDerivAt_id' _).const_sub 1) hne1).fun_sub ((((hasDerivAt_id' _).const_sub 1).log hne1).const_mul (1 - cc))
  rw [hder.deriv]
  field_simp
  ring

/-- For c > 0 and aex = (1+c)η/(1−η) − (1−c)ln(1−η), the sum aex + Zc − 1 equals the excess chemical potential mex = −(1−c)ln(1−η) + (3+c)η/(1−η) + (1+c)η²/(1−η)². -/
theorem modified_chemical_potential_eq_free_energy_add_z_sub_one (eta cc Zc aex mex : ℝ) (heta : 0 < eta) (hcc : 0 < cc) (hne : (1 - eta) ^ 2 ≠ 0)
    (hne1 : 1 - eta ≠ 0) (eZc : Zc = (1 + cc * eta ^ 2) / (1 - eta) ^ 2)
    (eaex : aex = (1 + cc) * eta / (1 - eta) - (1 - cc) * log (1 - eta))
    (emex : mex = (-(1 - cc)) * log (1 - eta) + (3 + cc) * eta / (1 - eta) + (1 + cc) * eta ^ 2 / (1 - eta) ^ 2) :
    aex + Zc - 1 = mex := by
  subst emex eaex eZc
  field_simp
  ring

/-- For c > 0, the η-derivative of the reduced excess free energy density η·aex equals the excess chemical potential mex. -/
theorem modified_chemical_potential_eq_deriv_free_energy_density (eta cc mex : ℝ) (heta : 0 < eta) (hcc : 0 < cc) (hne : 1 - eta ≠ 0)
    (hne1 : (1 - eta) ^ 2 ≠ 0)
    (emex : mex = (-(1 - cc)) * log (1 - eta) + (3 + cc) * eta / (1 - eta) + (1 + cc) * eta ^ 2 / (1 - eta) ^ 2) :
    deriv (fun eta ↦ eta * ((1 + cc) * eta / (1 - eta) - (1 - cc) * log (1 - eta))) eta = mex := by
  subst emex
  have hder : HasDerivAt (fun eta ↦ eta * ((1 + cc) * eta / (1 - eta) - (1 - cc) * log (1 - eta))) _ eta :=
    (hasDerivAt_id' _).fun_mul ((((hasDerivAt_id' _).const_mul (1 + cc)).fun_div ((hasDerivAt_id' _).const_sub 1) hne).fun_sub ((((hasDerivAt_id' _).const_sub 1).log hne).const_mul (1 - cc)))
  rw [hder.deriv]
  field_simp
  ring

/-- At c = 0, the expression for mex equals the scaled-particle work w(1) of inserting a full-size disk, evaluated with the reduced pressure ySPT = η/(1−η)². -/
theorem chemical_potential_at_c_zero_eq_spt_insertion_work (eta ySPT wone : ℝ) (heta : 0 < eta) (hne : (1 - eta) ^ 2 ≠ 0) (hne1 : 1 - eta ≠ 0)
    (eySPT : ySPT = eta / (1 - eta) ^ 2)
    (ewone : wone = (-log (1 - eta)) + 2 * eta / (1 - eta) + ySPT) :
    (-(1 - 0)) * log (1 - eta) + (3 + 0) * eta / (1 - eta) + (1 + 0) * eta ^ 2 / (1 - eta) ^ 2 = wone := by
  subst ewone eySPT
  field_simp
  ring

end HardDiskEquationsOfStateScaled
